import Mathlib

/-!
# Response of a three-layer dielectric stack to the permittivity of one layer

Three plane insulating layers are stacked between a gate and a substrate. Layer i has thickness ti and a uniform, field-independent relative permittivity ki (i = 1, 2, 3). The situation is static, quantities vary along the stack normal alone, and there is no free charge in the layers or at their interfaces. The voltage across the whole stack is u, taken positive. The length s = t1/k1 + t2/k2 + t3/k3 is the sum of thickness over relative permittivity. The field in layer i is u/(ki·s), and layer 2 takes the fraction (t2/k2)/s of the voltage. The permittivity k2 is varied while u, all thicknesses and the other permittivities are kept. The logarithmic derivative of a quantity y with respect to k2 is k2 · d(log y)/dk2, with the natural logarithm.
-/

open Real

namespace ResponseOfAThreeLayerDielectric

/-- The logarithmic derivative of the sum of thickness over relative permittivity with respect to the permittivity of layer 2 is minus the voltage fraction of layer 2. -/
theorem log_deriv_sum_thickness_div_permittivity (k1 k2 k3 t1 t2 t3 s : ℝ) (hk1 : 0 < k1) (hk2 : 0 < k2) (hk3 : 0 < k3) (ht1 : 0 < t1)
    (ht2 : 0 < t2) (ht3 : 0 < t3) (es : s = t1 / k1 + t2 / k2 + t3 / k3) :
    k2 * deriv (fun k2 ↦ log (t1 / k1 + t2 / k2 + t3 / k3)) k2 = (-(t2 / k2)) / s := by
  subst es
  have hder : HasDerivAt (fun k2 ↦ log (t1 / k1 + t2 / k2 + t3 / k3)) _ k2 :=
    ((((hasDerivAt_const _ t2).fun_div (hasDerivAt_id' _) (by positivity)).const_add (t1 / k1)).add_const (t3 / k3)).log (by positivity)
  rw [hder.deriv]
  field_simp
  ring

/-- The logarithmic derivative of the field in layer 1 with respect to the permittivity of layer 2 equals the voltage fraction of layer 2. -/
theorem log_deriv_field_in_unchanged_layer (k1 k2 k3 t1 t2 t3 u s : ℝ) (hk1 : 0 < k1) (hk2 : 0 < k2) (hk3 : 0 < k3) (ht1 : 0 < t1)
    (ht2 : 0 < t2) (ht3 : 0 < t3) (hu : 0 < u) (es : s = t1 / k1 + t2 / k2 + t3 / k3) :
    k2 * deriv (fun k2 ↦ log (u / (k1 * (t1 / k1 + t2 / k2 + t3 / k3)))) k2 = t2 / k2 / s := by
  subst es
  have hder : HasDerivAt (fun k2 ↦ log (u / (k1 * (t1 / k1 + t2 / k2 + t3 / k3)))) _ k2 :=
    ((hasDerivAt_const _ u).fun_div (((((hasDerivAt_const _ t2).fun_div (hasDerivAt_id' _) (by positivity)).const_add (t1 / k1)).add_const (t3 / k3)).const_mul k1) (by positivity)).log (by positivity)
  rw [hder.deriv]
  field_simp
  ring

/-- The logarithmic derivative of the field in layer 2 with respect to that layer's own permittivity equals its voltage fraction minus one. -/
theorem log_deriv_field_in_changed_layer (k1 k2 k3 t1 t2 t3 u s : ℝ) (hk1 : 0 < k1) (hk2 : 0 < k2) (hk3 : 0 < k3) (ht1 : 0 < t1)
    (ht2 : 0 < t2) (ht3 : 0 < t3) (hu : 0 < u) (es : s = t1 / k1 + t2 / k2 + t3 / k3) :
    k2 * deriv (fun k2 ↦ log (u / (k2 * (t1 / k1 + t2 / k2 + t3 / k3)))) k2 = t2 / k2 / s - 1 := by
  subst es
  have hder : HasDerivAt (fun k2 ↦ log (u / (k2 * (t1 / k1 + t2 / k2 + t3 / k3)))) _ k2 :=
    ((hasDerivAt_const _ u).fun_div ((hasDerivAt_id' _).fun_mul ((((hasDerivAt_const _ t2).fun_div (hasDerivAt_id' _) (by positivity)).const_add (t1 / k1)).add_const (t3 / k3))) (by positivity)).log (by positivity)
  rw [hder.deriv]
  field_simp
  ring

end ResponseOfAThreeLayerDielectric
